import Mathlib

/-!
# Piezoresistance of a rotated channel: shear stress and series resistance

An ohmic channel in the (001) plane of a cubic crystal has a resistivity linear in stress, with coefficients π₁₁, π₁₂, π₄₄. It lies at angle θ (radians) from [100], under longitudinal stress σ and in-plane shear stress τ in the channel frame. Put zp = τ/σ and ap = −2π₁₁/(π₁₁ − π₁₂ − π₄₄), assumed positive. For small θ, the relative resistivity change along the channel is approximately π₁₁σ[1 + 4θ(θ + zp)/ap]. In this approximation it doubles its aligned value at the positive angle (√(zp² + ap) − zp)/2.

The channel, of unstressed resistance R₀, is also placed in series with a stress-independent resistance Rₛ at fixed total voltage. With rr = Rₛ/R₀ and XX = ΔR/R₀, the channel's relative resistance change under stress, the current divided by its unstressed value is I/I₀ = (1 + rr)/(1 + rr + XX).
-/

open Real

namespace PiezoresistanceOfARotatedChannelShear

/-- For ap > 0, the derivative of the doubling angle (√(zp² + ap) − zp)/2 with respect to the shear ratio zp equals −1/2 at zp = 0. -/
theorem doubling_angle_slope_at_zero_shear (ap : ℝ) (hap : 0 < ap) :
    deriv (fun zp ↦ (√(zp ^ 2 + ap) - zp) / 2) 0 = (-1) / 2 := by
  have hder : HasDerivAt (fun zp ↦ (√(zp ^ 2 + ap) - zp) / 2) _ 0 :=
    (((((hasDerivAt_id' _).fun_pow 2).add_const ap).sqrt (by positivity)).fun_sub (hasDerivAt_id' _)).div_const 2
  rw [hder.deriv]
  ring

/-- For a series resistance ratio rr > 0, the derivative of the current ratio (1 + rr)/(1 + rr + XX) with respect to the channel's relative resistance change XX equals −1/(1 + rr) at XX = 0. -/
theorem current_sensitivity_with_series_resistance (rr : ℝ) (hrr : 0 < rr) (hne : 1 + rr + 0 ≠ 0) :
    deriv (fun XX ↦ (1 + rr) / (1 + rr + XX)) 0 = (-1) / (1 + rr) := by
  have hder : HasDerivAt (fun XX ↦ (1 + rr) / (1 + rr + XX)) _ 0 :=
    (hasDerivAt_const _ (1 + rr)).fun_div ((hasDerivAt_id' _).const_add (1 + rr)) (by positivity)
  rw [hder.deriv]
  field_simp
  ring

end PiezoresistanceOfARotatedChannelShear
